import Mathlib

/-!
# Mode hops and Bragg tracking in a DBR laser

A laser has an active section of length la, a phase section of length lp and a uniform, lossless Bragg grating. The section joints do not reflect, and all sections have the same group index. At small detuning δ of the propagation constant from its Bragg value, the grating acts as a mirror at the effective depth le, and Lts = la + lp + le.

The first correction to this picture adds Cs·δ³ to the linear term 2·le·δ in the grating's phase function ψ(δ), where the reflection phase is −π/2 − ψ(δ). The factor q scales the correction: q = 0 leaves it out, q = 1 includes it in full. A mode hop occurs when two neighbouring modes sit at ±δ, with 2·Lts·δ + q·Cs·δ³ = π.

The refractive index change of the heated grating is dn.
-/

open Real

namespace ModeHopsAndBraggTrackingIn

/-- For the first-order approximation (in q) to the hop detuning, δ = π/(2·Lts)·(1 − q·Cs·π²/(8·Lts³)), the derivatives of the cubic term q·Cs·δ³ and of the linear term 2·Lts·δ with respect to q are opposite at q = 0. -/
theorem hop_detuning_phase_changes_cancel_to_first_order (Lts Cs : ℝ) (hLts : 0 < Lts) (hCs : 0 < Cs) :
    deriv (fun q ↦ q * Cs * (π / (2 * Lts) * (1 - q * Cs * π ^ 2 / (8 * Lts ^ 3))) ^ 3) 0 = -deriv (fun q ↦ 2 * Lts * (π / (2 * Lts) * (1 - q * Cs * π ^ 2 / (8 * Lts ^ 3)))) 0 := by
  have hder1 : HasDerivAt (fun q ↦ q * Cs * (π / (2 * Lts) * (1 - q * Cs * π ^ 2 / (8 * Lts ^ 3))) ^ 3) _ 0 :=
    ((hasDerivAt_id' _).mul_const Cs).fun_mul (((((((hasDerivAt_id' _).mul_const Cs).mul_const (π ^ 2)).div_const (8 * Lts ^ 3)).const_sub 1).const_mul (π / (2 * Lts))).fun_pow 3)
  have hder2 : HasDerivAt (fun q ↦ 2 * Lts * (π / (2 * Lts) * (1 - q * Cs * π ^ 2 / (8 * Lts ^ 3)))) _ 0 :=
    ((((((hasDerivAt_id' _).mul_const Cs).mul_const (π ^ 2)).div_const (8 * Lts ^ 3)).const_sub 1).const_mul (π / (2 * Lts))).const_mul (2 * Lts)
  rw [hder1.deriv, hder2.deriv]
  field_simp
  ring

/-- If the active section is unheated and the index of the phase section changes by dn·(la + lp)/lp, the mean index change, weighted by the lengths la, lp and le, equals the index change dn of the grating. -/
theorem mean_index_change_eq_grating_index_change (la lp le dn : ℝ) (hla : 0 < la) (hlp : 0 < lp) (hle : 0 < le) (hdn : 0 < dn) :
    (dn * (la + lp) / lp * lp + dn * le) / (la + lp + le) = dn := by
  field_simp

end ModeHopsAndBraggTrackingIn
